import Mathlib

/-!
# Carrier balance in a nitride film with electron and hole traps

In a nitride film, electrons drift along +x and holes along −x, with current densities of magnitude jn and jp. The film holds electron traps and hole traps, each kind with density M; nt and pt are the densities of filled electron and hole traps. An empty trap captures its carrier with cross section s, and a free carrier annihilates a trapped carrier of opposite sign with cross section r. The symbol p is the elementary charge times the emission rate of a filled trap, the same for both kinds. The premises are that jn, jp, s, r, p and M are positive and that nt and pt have their steady-state values, given as formulas. The left sides of the theorems collect the terms that capture, emission and annihilation contribute to the x-derivatives of jn and jp.
-/

open Real

namespace CarrierBalanceInANitrideFilm

/-- At the steady-state trap fillings, the capture, emission and annihilation terms for the electron current add up to −r(jn·pt + jp·nt). -/
theorem electron_current_terms_eq_neg_recombination (jn jp s r p M nt pt : ℝ) (hjn : 0 < jn) (hjp : 0 < jp) (hs : 0 < s) (hr : 0 < r)
    (hp : 0 < p) (hM : 0 < M) (ent : nt = M * s * jn / (s * jn + r * jp + p))
    (ept : pt = M * s * jp / (s * jp + r * jn + p)) :
    (-s) * jn * (M - nt) + p * nt - r * jn * pt = (-r) * (jn * pt + jp * nt) := by
  subst ept ent
  field_simp
  ring

/-- At the steady-state trap fillings, the capture, emission and annihilation terms for the hole current add up to r(jn·pt + jp·nt). -/
theorem hole_current_terms_eq_recombination (jn jp s r p M nt pt : ℝ) (hjn : 0 < jn) (hjp : 0 < jp) (hs : 0 < s) (hr : 0 < r)
    (hp : 0 < p) (hM : 0 < M) (ent : nt = M * s * jn / (s * jn + r * jp + p))
    (ept : pt = M * s * jp / (s * jp + r * jn + p)) :
    s * jp * (M - pt) - p * pt + r * jp * nt = r * (jn * pt + jp * nt) := by
  subst ept ent
  field_simp
  ring

end CarrierBalanceInANitrideFilm
